import Mathlib

/-!
# Logarithmic recombination law for a diffusing ionisation column

A straight, uniform ionisation column holds electrons and holes with equal densities n, which diffuse sideways and recombine at the rate k·n² per volume. There is no applied field, no trapping and no generation after time zero. The profile is assumed to stay Gaussian in the distance r from the axis, proportional to exp(−r²/(b² + 4Dt)), with the width set by free diffusion alone.

Here t is the time, b the initial radius parameter (the distance at which the initial density is 1/e of its axial value), D the diffusivity of each carrier and k the recombination coefficient. Ni is the initial number of electron–hole pairs per unit length, and Nt is the number per unit length at time t, given by the logarithmic law Nt = Ni/(1 + Ni·k/(8πD)·log(1 + 4Dt/b²)), with log the natural logarithm.
-/

open Real

namespace LogarithmicRecombinationLawForADiffusing

/-- The number of pairs per unit length given by the logarithmic law changes in time at the rate −k·Nt²/(2π(b² + 4Dt)). -/
theorem logarithmic_law_satisfies_rate_equation (t b D k Ni Nt : ℝ) (ht : 0 < t) (hb : 0 < b) (hD : 0 < D) (hk : 0 < k) (hNi : 0 < Ni)
    (hne : 1 + Ni * k / (8 * π * D) * log (1 + 4 * D * t / b ^ 2) ≠ 0)
    (eNt : Nt = Ni / (1 + Ni * k / (8 * π * D) * log (1 + 4 * D * t / b ^ 2))) :
    deriv (fun t ↦ Ni / (1 + Ni * k / (8 * π * D) * log (1 + 4 * D * t / b ^ 2))) t = (-k) * Nt ^ 2 / (2 * π * (b ^ 2 + 4 * D * t)) := by
  subst eNt
  have hder : HasDerivAt (fun t ↦ Ni / (1 + Ni * k / (8 * π * D) * log (1 + 4 * D * t / b ^ 2))) _ t :=
    (hasDerivAt_const _ Ni).fun_div (((((((hasDerivAt_id' _).const_mul (4 * D)).div_const (b ^ 2)).const_add 1).log (by positivity)).const_mul (Ni * k / (8 * π * D))).const_add 1) hne
  rw [hder.deriv]
  field_simp
  ring

/-- At time zero the logarithmic law gives the initial number of pairs per unit length, Ni. -/
theorem logarithmic_law_initial_value (b D k Ni : ℝ) (hb : 0 < b) (hD : 0 < D) (hk : 0 < k) (hNi : 0 < Ni)
    (hne : 1 + Ni * k / (8 * π * D) * log (1 + 4 * D * 0 / b ^ 2) ≠ 0) :
    Ni / (1 + Ni * k / (8 * π * D) * log (1 + 4 * D * 0 / b ^ 2)) = Ni := by
  norm_num

/-- At a fixed time, the logarithmic derivative of the surviving line density with respect to the initial one, d ln Nt / d ln Ni, equals 1/(1 + Ni·k/(8πD)·log(1 + 4Dt/b²)). -/
theorem relative_response_to_initial_line_density (t b D k Ni Nt : ℝ) (ht : 0 < t) (hb : 0 < b) (hD : 0 < D) (hk : 0 < k) (hNi : 0 < Ni)
    (hne : 1 + Ni * k / (8 * π * D) * log (1 + 4 * D * t / b ^ 2) ≠ 0) (hne1 : Nt ≠ 0)
    (eNt : Nt = Ni / (1 + Ni * k / (8 * π * D) * log (1 + 4 * D * t / b ^ 2))) :
    Ni * deriv (fun Ni ↦ Ni / (1 + Ni * k / (8 * π * D) * log (1 + 4 * D * t / b ^ 2))) Ni / Nt = 1 / (1 + Ni * k / (8 * π * D) * log (1 + 4 * D * t / b ^ 2)) := by
  subst eNt
  have hder : HasDerivAt (fun Ni ↦ Ni / (1 + Ni * k / (8 * π * D) * log (1 + 4 * D * t / b ^ 2))) _ Ni :=
    (hasDerivAt_id' _).fun_div (((((hasDerivAt_id' _).mul_const k).div_const (8 * π * D)).mul_const (log (1 + 4 * D * t / b ^ 2))).const_add 1) hne
  rw [hder.deriv]
  field_simp
  ring

end LogarithmicRecombinationLawForADiffusing
